import Mathlib

/-!
# Displaced vertices and waiting time in a classical ion–atom collision

An ion of speed v₀ scatters classically and elastically off an atom initially at rest, through a repulsive central potential. Closest approach occurs at time zero. Am is the mass ratio atom/ion, ps the impact parameter, th the centre-of-mass deflection angle, and ls = ps·tan(th/2). The foot is the point of the incoming line nearest the atom's initial site. The time integral ts is a length: how far an undisturbed ion would be short of the foot at time zero.

The ion's incoming and outgoing asymptotes meet at its vertex, a signed distance x1s before the foot. The atom's outgoing asymptote crosses the line through its initial site parallel to the incoming direction at the recoil vertex, x2s downstream of that site. sstar is v₀ times the time at which both outgoing asymptotes pass their vertices. The formulas for x1s and sstar, and x2s = ls − x1s, are assumed.
-/

open Real

namespace DisplacedVerticesAndWaitingTimeIn

/-- If the ion vertex lies x1s = (2·ts + (Am − 1)·ls)/(1 + Am) before the foot and x2s = ls − x1s, then the recoil vertex is displaced downstream by x2s = 2(ls − ts)/(1 + Am). -/
theorem recoil_vertex_displacement (ts ps Am th ls x1s x2s : ℝ) (hts : 0 < ts) (hps : 0 < ps) (hAm : 0 < Am) (hth : 0 < th)
    (els : ls = ps * tan (th / 2)) (ex1s : x1s = (2 * ts + (Am - 1) * ls) / (1 + Am))
    (ex2s : x2s = ls - x1s) :
    x2s = 2 * (ls - ts) / (1 + Am) := by
  subst ex2s ex1s els
  field_simp
  ring

/-- With sstar = ls − ts and the same formulas for x1s and x2s, the difference sstar − (ts − x1s) equals Am·x2s. This difference is v₀ times the ion's waiting time at its vertex, from arrival along the incoming asymptote to departure along the outgoing one. -/
theorem ion_waiting_time_from_recoil_displacement (ts ps Am th ls sstar x1s x2s : ℝ) (hts : 0 < ts) (hps : 0 < ps) (hAm : 0 < Am)
    (hth : 0 < th) (els : ls = ps * tan (th / 2)) (esstar : sstar = ls - ts)
    (ex1s : x1s = (2 * ts + (Am - 1) * ls) / (1 + Am)) (ex2s : x2s = ls - x1s) :
    sstar - (ts - x1s) = Am * x2s := by
  subst ex2s ex1s esstar els
  field_simp
  ring

end DisplacedVerticesAndWaitingTimeIn
